import Mathlib

/-!
# Steps in reducing the three-electron Hylleraas integral to closed form

The three-electron Hylleraas integral f is the integral of exp(−w₁r₁−w₂r₂−w₃r₃)/(r₁r₂r₃r₁₂r₂₃r₃₁) over the electron positions, each with measure d³r/4π. Here rᵢ are distances from the nucleus and rᵢⱼ distances between electrons, in bohr. Expanding in partial waves and splitting the domain into the six orderings of the radii gives f = ∫₀¹ χ(t)g(t) dt. Here χ is Legendre's chi function, t is the smallest radius divided by the largest, and g(t) = Σᵢ κ(xᵢ,t)/(w₁w₂w₃), with kernel κ(x,t) = x/(t+x)² − x/(1+xt)².

The theorems are algebra and calculus steps in this reduction and its evaluation. In them a, b, c are the three exponents wᵢ in any order, and x is a ratio xᵢ, the exponent wᵢ divided by the sum of the other two. The variable u comes from substituting t = (1−u)/(1+u). All these variables are positive. The comments abbreviate (1−x)/(1+x) as y.
-/

open Real

namespace StepsInReducingTheThreeElectron

/-- The terms from the radial orderings in which the electron with exponent c is outermost or innermost, collected as (1/a + 1/b)[1/((a+b)t+c)² − 1/(ct+a+b)²], equal κ(c/(a+b), t)/(abc). -/
theorem ordering_terms_combine_into_kernel (a b c t : ℝ) (ha : 0 < a) (hb : 0 < b) (hc : 0 < c) (ht : 0 < t) :
    (1 / a + 1 / b) * (1 / ((a + b) * t + c) ^ 2 - 1 / (c * t + a + b) ^ 2) = (c / (a + b) / (t + c / (a + b)) ^ 2 - c / (a + b) / (1 + c / (a + b) * t) ^ 2) / (a * b * c) := by
  field_simp
  ring

/-- For positive x and t, the derivative of 1/(1+xt) − x/(t+x) with respect to t is the kernel κ(x,t). -/
theorem kernel_antiderivative (x t : ℝ) (hx : 0 < x) (ht : 0 < t) :
    deriv (fun t ↦ 1 / (1 + x * t) - x / (t + x)) t = x / (t + x) ^ 2 - x / (1 + x * t) ^ 2 := by
  have hder : HasDerivAt (fun t ↦ 1 / (1 + x * t) - x / (t + x)) _ t :=
    ((hasDerivAt_const _ 1).fun_div (((hasDerivAt_id' _).const_mul x).const_add 1) (by positivity)).fun_sub ((hasDerivAt_const _ x).fun_div ((hasDerivAt_id' _).add_const x) (by positivity))
  rw [hder.deriv]
  ring

/-- The antiderivative 1/(1+xt) − x/(t+x) of the kernel equals (1−x²)t/((1+xt)(t+x)). -/
theorem kernel_antiderivative_as_single_fraction (x t : ℝ) (hx : 0 < x) (ht : 0 < t) :
    1 / (1 + x * t) - x / (t + x) = (1 - x ^ 2) * t / ((1 + x * t) * (t + x)) := by
  field_simp
  ring

/-- At t = (1−u)/(1+u), the factor (1−x²)/((1+xt)(t+x)) times the Jacobian 2/(1+u)² equals 2y/(1−y²u²), provided the denominators are nonzero. -/
theorem rational_factor_after_substitution (x u : ℝ) (hx : 0 < x) (hu : 0 < u)
    (hne : (1 + x * ((1 - u) / (1 + u))) * ((1 - u) / (1 + u) + x) ≠ 0)
    (hne1 : 1 - ((1 - x) / (1 + x)) ^ 2 * u ^ 2 ≠ 0) :
    (1 - x ^ 2) / ((1 + x * ((1 - u) / (1 + u))) * ((1 - u) / (1 + u) + x)) * 2 / (1 + u) ^ 2 = 2 * ((1 - x) / (1 + x)) / (1 - ((1 - x) / (1 + x)) ^ 2 * u ^ 2) := by
  field_simp
  ring

/-- For the exponent ratio x = a/(b+c), the quantity y = (1−x)/(1+x) equals 1 − 2a/(a+b+c). -/
theorem y_in_terms_of_exponents (a b c : ℝ) (ha : 0 < a) (hb : 0 < b) (hc : 0 < c) :
    (1 - a / (b + c)) / (1 + a / (b + c)) = 1 - 2 * a / (a + b + c) := by
  field_simp
  ring

/-- When all three exponents are 1, the weight g(t) = 3κ(1/2, t) equals 6/(2t+1)² − 6/(t+2)². -/
theorem weight_at_unit_exponents (t : ℝ) (ht : 0 < t) :
    3 * (1 / 2 / (t + 1 / 2) ^ 2 - 1 / 2 / (1 + 1 / 2 * t) ^ 2) = 6 / (2 * t + 1) ^ 2 - 6 / (t + 2) ^ 2 := by
  field_simp
  ring

/-- The weight at unit exponents, 6/(2t+1)² − 6/(t+2)², factors as (1−t) times 18(1+t)/((2t+1)²(t+2)²). -/
theorem weight_at_unit_exponents_factored (t : ℝ) (ht : 0 < t) :
    6 / (2 * t + 1) ^ 2 - 6 / (t + 2) ^ 2 = (1 - t) * 18 * (1 + t) / ((2 * t + 1) ^ 2 * (t + 2) ^ 2) := by
  field_simp
  ring

end StepsInReducingTheThreeElectron
